import Mathlib

/-!
# Abnormal grain growth under a common retarding pressure

A special grain of radius RR sits in a matrix of mean grain radius rr; its size ratio is x = RR/rr. Matrix boundaries have mobility MM and energy per area GG; the special grain's boundary has mobility a·MM and energy b·GG. The same constant retarding pressure PP opposes every boundary. While both grain and matrix grow, the model's laws in time t are d(rr)/dt = MM·(GG/(4·rr) − PP) and d(RR)/dt = a·MM·(GG/rr − b·GG/RR − PP). The dimensionless drag is p = PP·rr/GG, and the matrix grows for p < 1/4. Growth is abnormal while x increases, that is, while f = a(1 − p − b/x) − (1/4 − p)x is positive. A window of such ratios exists when the mobility ratio a exceeds the threshold b(1 − 4p)/(1 − p)², which to first order in p is b(1 − 2p).
-/

open Real

namespace AbnormalGrainGrowthUnderACommon

/-- If the two radii change linearly in time from RR and rr, at the rates the growth laws with drag give for those values, the time derivative of their ratio at t = 0 is (MM·GG/rr²)·f, with x = RR/rr and p = PP·rr/GG. -/
theorem size_ratio_rate_with_drag (a b rr RR MM GG PP : ℝ) (ha : 0 < a) (hb : 0 < b) (hrr : 0 < rr) (hRR : 0 < RR)
    (hMM : 0 < MM) (hGG : 0 < GG) (hPP : 0 < PP)
    (hne : rr + MM * (GG / (4 * rr) - PP) * 0 ≠ 0) :
    deriv (fun t ↦ (RR + a * MM * (GG / rr - b * GG / RR - PP) * t) / (rr + MM * (GG / (4 * rr) - PP) * t)) 0 = MM * GG / rr ^ 2 * (a * (1 - PP * rr / GG - b * rr / RR) - (1 / 4 - PP * rr / GG) * RR / rr) := by
  have hder : HasDerivAt (fun t ↦ (RR + a * MM * (GG / rr - b * GG / RR - PP) * t) / (rr + MM * (GG / (4 * rr) - PP) * t)) _ 0 :=
    (((hasDerivAt_id' _).const_mul (a * MM * (GG / rr - b * GG / RR - PP))).const_add RR).fun_div (((hasDerivAt_id' _).const_mul (MM * (GG / (4 * rr) - PP))).const_add rr) (by positivity)
  rw [hder.deriv]
  field_simp
  ring

/-- The full mobility threshold b(1 − 4p)/(1 − p)² minus its first-order form b(1 − 2p) equals −b·p²(5 − 2p)/(1 − p)². -/
theorem mobility_threshold_remainder_beyond_first_order (b p : ℝ) (hb : 0 < b) (hp : 0 < p) (hne : (1 - p) ^ 2 ≠ 0) :
    b * (1 - 4 * p) / (1 - p) ^ 2 - b * (1 - 2 * p) = (-b) * p ^ 2 * (5 - 2 * p) / (1 - p) ^ 2 := by
  grind

/-- At fixed size ratio x, mobility ratio a and energy ratio b, the derivative of the dimensionless rate f with respect to the drag p is x − a. -/
theorem drag_derivative_of_dimensionless_ratio_rate (x a b p : ℝ) (hx : 0 < x) (ha : 0 < a) (hb : 0 < b) (hp : 0 < p) :
    deriv (fun p ↦ a * (1 - p - b / x) - (1 / 4 - p) * x) p = x - a := by
  have hder : HasDerivAt (fun p ↦ a * (1 - p - b / x) - (1 / 4 - p) * x) _ p :=
    ((((hasDerivAt_id' _).const_sub 1).sub_const (b / x)).const_mul a).fun_sub (((hasDerivAt_id' _).const_sub (1 / 4)).mul_const x)
  rw [hder.deriv]
  ring

end AbnormalGrainGrowthUnderACommon
